import Mathlib

/-!
# Cell volume and inferred composition of a pseudomorphic layer

A cubic alloy layer is coherent with a rigid cubic (001) substrate of lattice parameter a_S. It obeys Hooke's law with composition-independent constants C₁₁ and C₁₂, and its surface is unloaded. Its stress-free lattice parameter a_L defines the relaxed mismatch f = (a_L − a_S)/a_S. Its strained cell height c defines the perpendicular mismatch f⊥ = (c − a_S)/a_S, which the X-ray peak separation fixes. Then f⊥ = aa·f, where aa = 1 + 2·rs and rs = C₁₂/C₁₁. Vegard's law gives f = mm·x, where x is the alloy fraction and mm the relaxed mismatch at x = 1.

In the volume theorem, u is f, and (1 + aa·u)/(1 + u)³ is the ratio of strained to relaxed cell volume. In the composition theorems, u is f⊥, and u/(mm·(1 + 2·rs)) is the inferred x.
-/

open Real

namespace CellVolumeAndInferredCompositionOf

/-- For a positive elastic factor aa, the derivative of the ratio of strained to relaxed cell volume with respect to the relaxed mismatch u equals aa − 3 at u = 0. -/
theorem volume_ratio_slope_at_zero_mismatch (aa : ℝ) (haa : 0 < aa) (hne : (1 + 0) ^ 3 ≠ 0) :
    deriv (fun u ↦ (1 + aa * u) / (1 + u) ^ 3) 0 = aa - 3 := by
  have hder : HasDerivAt (fun u ↦ (1 + aa * u) / (1 + u) ^ 3) _ 0 :=
    (((hasDerivAt_id' _).const_mul aa).const_add 1).fun_div (((hasDerivAt_id' _).const_add 1).fun_pow 3) (by positivity)
  rw [hder.deriv]
  ring

/-- For positive mm, rs and perpendicular mismatch u, the inferred composition x satisfies mm·∂(ln x)/∂mm = −1, with u and the elastic ratio rs held fixed. -/
theorem composition_log_sensitivity_to_vegard_coefficient (mm rs u : ℝ) (hmm : 0 < mm) (hrs : 0 < rs) (hu : 0 < u) :
    mm * deriv (fun mm ↦ log (u / (mm * (1 + 2 * rs)))) mm = -1 := by
  have hder : HasDerivAt (fun mm ↦ log (u / (mm * (1 + 2 * rs)))) _ mm :=
    ((hasDerivAt_const _ u).fun_div ((hasDerivAt_id' _).mul_const (1 + 2 * rs)) (by positivity)).log (by positivity)
  rw [hder.deriv]
  field_simp
  ring

/-- For positive mm, rs and perpendicular mismatch u, the inferred composition x satisfies rs·∂(ln x)/∂rs = −2·rs/(1 + 2·rs), with u and the Vegard coefficient mm held fixed. -/
theorem composition_log_sensitivity_to_elastic_ratio (mm rs u : ℝ) (hmm : 0 < mm) (hrs : 0 < rs) (hu : 0 < u) :
    rs * deriv (fun rs ↦ log (u / (mm * (1 + 2 * rs)))) rs = (-2) * rs / (1 + 2 * rs) := by
  have hder : HasDerivAt (fun rs ↦ log (u / (mm * (1 + 2 * rs)))) _ rs :=
    ((hasDerivAt_const _ u).fun_div ((((hasDerivAt_id' _).const_mul 2).const_add 1).const_mul mm) (by positivity)).log (by positivity)
  rw [hder.deriv]
  field_simp
  ring

end CellVolumeAndInferredCompositionOf
